import Mathlib

/-!
# Aluminium balance and distribution factor in (Al,Ga)N film deposition

An (Al,Ga)N film of one composition grows in steady state, in equilibrium with a uniform residual gas. Fractions count metal atoms only: f is the Al fraction of the feed, q the deposited fraction of the total metal feed, x the Al fraction of the film, and y the Al fraction of the metal left in the gas. The Al balance is f = qx + (1 − q)y, and ys denotes y solved from this balance. The distribution factor is D = [x/(1 − x)]/[y/(1 − y)], so that Dy(1 − x) = x(1 − y). The symbol poly stands for q(D − 1)x² − [1 + (D − 1)(f + q)]x + Df. When the film is modelled as a regular solution, its excess Gibbs energy per metal atom is Ωx(1 − x), and w = Ω/(k_B T) is the dimensionless mixing parameter at temperature T.
-/

open Real

namespace AluminiumBalanceAndDistributionFactorIn

/-- For q ≠ 1 and the gas fraction ys = (f − qx)/(1 − q) given by the Al balance, (1 − q) times the residual D·ys·(1 − x) − x(1 − ys) of the distribution relation equals q(D − 1)x² − [1 + (D − 1)(f + q)]x + Df. -/
theorem distribution_residual_eq_quadratic (x f q D poly ys : ℝ) (hx : 0 < x) (hf : 0 < f) (hq : 0 < q) (hD : 0 < D)
    (hne : 1 - q ≠ 0)
    (epoly : poly = q * (D - 1) * x ^ 2 - (1 + (D - 1) * (f + q)) * x + D * f)
    (eys : ys = (f - q * x) / (1 - q)) :
    (1 - q) * (D * ys * (1 - x) - x * (1 - ys)) = poly := by
  subst eys epoly
  field_simp
  ring

/-- At fixed w, the derivative of the dimensionless excess Gibbs energy wx(1 − x) with respect to the film's Al fraction x is w(1 − 2x). -/
theorem regular_solution_excess_gibbs_slope (x w : ℝ) (hx : 0 < x) (hw : 0 < w) :
    deriv (fun x ↦ w * x * (1 - x)) x = w * (1 - 2 * x) := by
  have hder : HasDerivAt (fun x ↦ w * x * (1 - x)) _ x :=
    ((hasDerivAt_id' _).const_mul w).fun_mul ((hasDerivAt_id' _).const_sub 1)
  rw [hder.deriv]
  ring

/-- The film's Al fraction x minus the feed's Al fraction, written by the balance as qx + (1 − q)y, equals the undeposited fraction 1 − q times the difference x − y between film and gas. -/
theorem film_minus_feed_eq_undeposited_fraction_mul_film_minus_gas (x y q : ℝ) (hx : 0 < x) (hy : 0 < y) (hq : 0 < q) :
    x - (q * x + (1 - q) * y) = (1 - q) * (x - y) := by
  ring

/-- At complete deposition, q = 1, the polynomial q(D − 1)x² − [1 + (D − 1)(f + q)]x + Df factors as (x − f)((D − 1)x − D). -/
theorem quadratic_factors_at_complete_deposition (x f D : ℝ) (hx : 0 < x) (hf : 0 < f) (hD : 0 < D) :
    1 * (D - 1) * x ^ 2 - (1 + (D - 1) * (f + 1)) * x + D * f = (x - f) * ((D - 1) * x - D) := by
  ring

end AluminiumBalanceAndDistributionFactorIn
